import Mathlib

/-!
# Cross derivatives of the competitive Langmuir isotherm

Water (1) and ammonia (2) adsorb reversibly from an ideal gas on a model Al₂O₃ surface of fixed area and temperature T. The dimensionless pressures are x = K₁p₁ and y = K₂p₂, with partial pressures pᵢ and positive adsorption constants Kᵢ; z is the same quantity for a third gas. The constants ma and mb are the saturation capacities of water and ammonia, in molecules per unit area. The competitive Langmuir isotherm assumes the coverages n₁ = ma·x/(1+x+y) and n₂ = mb·y/(1+x+y). The operators x·∂/∂x and y·∂/∂y are the derivatives with respect to ln p₁ and ln p₂. Gibbs reciprocity requires ∂n₁/∂ln p₂ = ∂n₂/∂ln p₁, and the spreading pressure Π obeys dΠ/(k_BT) = n₁ d ln p₁ + n₂ d ln p₂. An alternative two-class model, for ma > mb, has mb shared sites and ma − mb water-only sites per unit area.
-/

open Real

namespace CrossDerivativesOfTheCompetitiveLangmuir

/-- In the competitive Langmuir isotherm, the derivative of the water coverage with respect to ln p₂ at fixed water pressure is −ma·x·y/(1+x+y)². -/
theorem water_coverage_slope_in_log_ammonia_pressure (x y ma : ℝ) (hx : 0 < x) (hy : 0 < y) (hma : 0 < ma) :
    y * deriv (fun y ↦ ma * x / (1 + x + y)) y = (-ma) * x * y / (1 + x + y) ^ 2 := by
  have hder : HasDerivAt (fun y ↦ ma * x / (1 + x + y)) _ y :=
    (hasDerivAt_const _ (ma * x)).fun_div ((hasDerivAt_id' _).const_add (1 + x)) (by positivity)
  rw [hder.deriv]
  ring

/-- In the competitive Langmuir isotherm, the derivative of the ammonia coverage with respect to ln p₁ at fixed ammonia pressure is −mb·x·y/(1+x+y)². -/
theorem ammonia_coverage_slope_in_log_water_pressure (x y mb : ℝ) (hx : 0 < x) (hy : 0 < y) (hmb : 0 < mb) :
    x * deriv (fun x ↦ mb * y / (1 + x + y)) x = (-mb) * x * y / (1 + x + y) ^ 2 := by
  have hder : HasDerivAt (fun x ↦ mb * y / (1 + x + y)) _ x :=
    (hasDerivAt_const _ (mb * y)).fun_div (((hasDerivAt_id' _).const_add 1).add_const y) (by positivity)
  rw [hder.deriv]
  ring

/-- In the competitive Langmuir isotherm, the difference ∂n₁/∂ln p₂ − ∂n₂/∂ln p₁ between the two sides of the reciprocity relation equals (mb − ma)·x·y/(1+x+y)². -/
theorem cross_slope_difference_proportional_to_capacity_difference (x y ma mb : ℝ) (hx : 0 < x) (hy : 0 < y) (hma : 0 < ma) (hmb : 0 < mb) :
    y * deriv (fun y ↦ ma * x / (1 + x + y)) y - x * deriv (fun x ↦ mb * y / (1 + x + y)) x = (mb - ma) * x * y / (1 + x + y) ^ 2 := by
  have hder1 : HasDerivAt (fun y ↦ ma * x / (1 + x + y)) _ y :=
    (hasDerivAt_const _ (ma * x)).fun_div ((hasDerivAt_id' _).const_add (1 + x)) (by positivity)
  have hder2 : HasDerivAt (fun x ↦ mb * y / (1 + x + y)) _ x :=
    (hasDerivAt_const _ (mb * y)).fun_div (((hasDerivAt_id' _).const_add 1).add_const y) (by positivity)
  rw [hder1.deriv, hder2.deriv]
  ring

/-- The derivative with respect to ln p₁ of ma·ln(1+x+y), which is Π/(k_BT) when both capacities equal ma, is the competitive Langmuir water coverage ma·x/(1+x+y). -/
theorem equal_capacity_spreading_pressure_gives_water_coverage (x y ma : ℝ) (hx : 0 < x) (hy : 0 < y) (hma : 0 < ma) :
    x * deriv (fun x ↦ ma * log (1 + x + y)) x = ma * x / (1 + x + y) := by
  have hder : HasDerivAt (fun x ↦ ma * log (1 + x + y)) _ x :=
    ((((hasDerivAt_id' _).const_add 1).add_const y).log (by positivity)).const_mul ma
  rw [hder.deriv]
  ring

/-- With three competing gases, the derivative of the water coverage ma·x/(1+x+y+z) with respect to ln p₂, at fixed x and z, is −ma·x·y/(1+x+y+z)². -/
theorem water_coverage_cross_slope_with_three_gases (x y z ma : ℝ) (hx : 0 < x) (hy : 0 < y) (hz : 0 < z) (hma : 0 < ma) :
    y * deriv (fun y ↦ ma * x / (1 + x + y + z)) y = (-ma) * x * y / (1 + x + y + z) ^ 2 := by
  have hder : HasDerivAt (fun y ↦ ma * x / (1 + x + y + z)) _ y :=
    (hasDerivAt_const _ (ma * x)).fun_div (((hasDerivAt_id' _).const_add (1 + x)).add_const z) (by positivity)
  rw [hder.deriv]
  ring

/-- The product (1+x)(1+y) exceeds 1+x+y by x·y. These two expressions are the numerator and denominator inside the logarithm in the difference of Π between admitting water first and admitting ammonia first. -/
theorem path_difference_log_numerator_exceeds_denominator (x y : ℝ) (hx : 0 < x) (hy : 0 < y) :
    (1 + x) * (1 + y) - (1 + x + y) = x * y := by
  ring

/-- In the two-class model, the derivative of the water coverage mb·x/(1+x+y) + (ma − mb)·x/(1+x) with respect to ln p₂ at fixed water pressure is −mb·x·y/(1+x+y)². -/
theorem two_class_water_coverage_slope_in_log_ammonia_pressure (x y ma mb : ℝ) (hx : 0 < x) (hy : 0 < y) (hma : 0 < ma) (hmb : 0 < mb) :
    y * deriv (fun y ↦ mb * x / (1 + x + y) + (ma - mb) * x / (1 + x)) y = (-mb) * x * y / (1 + x + y) ^ 2 := by
  have hder : HasDerivAt (fun y ↦ mb * x / (1 + x + y) + (ma - mb) * x / (1 + x)) _ y :=
    ((hasDerivAt_const _ (mb * x)).fun_div ((hasDerivAt_id' _).const_add (1 + x)) (by positivity)).add_const ((ma - mb) * x / (1 + x))
  rw [hder.deriv]
  ring

/-- With ammonia absent (y = 0), the water coverage of the two-class model equals the pure-water Langmuir isotherm ma·x/(1+x). -/
theorem two_class_water_coverage_is_langmuir_without_ammonia (x ma mb : ℝ) (hx : 0 < x) (hma : 0 < ma) (hmb : 0 < mb) (hne : 1 + x + 0 ≠ 0) :
    mb * x / (1 + x + 0) + (ma - mb) * x / (1 + x) = ma * x / (1 + x) := by
  ring

end CrossDerivativesOfTheCompetitiveLangmuir
